import Mathlib

/-!
# Wigner intracule of a Gaussian electron pair: coordinates and scaling

Two electrons in a singlet share a spherical Gaussian orbital proportional to exp(−ar²), with exponent a > 0, in atomic units. Their positions r₁, r₂ and momenta p₁, p₂ are expressed through X = (r₁ + r₂)/2, x = r₁ − r₂, Q = p₁ + p₂ and k = p₁ − p₂. In the position identity, x1 and x2 are the components of X and x along one Cartesian axis; in the momentum identity, they are those of Q and k. The Wigner intracule, the joint density of the electron distance u = |x| and the magnitude v = |k| of the momentum difference, is taken as given: W(u,v) = (2/π) u²v² exp(−au² − v²/(4a)). The symbol lam is a positive scale factor λ.
-/

open Real

namespace WignerIntraculeOfAGaussianElectron

/-- Along one Cartesian axis, the squares of the electron positions X + x/2 and X − x/2 add up to 2X² + x²/2. -/
theorem sum_sq_positions_in_centre_and_relative_coordinates (x1 x2 : ℝ) :
    (x1 + x2 / 2) ^ 2 + (x1 - x2 / 2) ^ 2 = 2 * x1 ^ 2 + x2 ^ 2 / 2 := by
  ring

/-- Along one Cartesian axis, the squares of the electron momenta (Q + k)/2 and (Q − k)/2 add up to (Q² + k²)/2. -/
theorem sum_sq_momenta_in_total_and_difference_momenta (x1 x2 : ℝ) :
    ((x1 + x2) / 2) ^ 2 + ((x1 - x2) / 2) ^ 2 = (x1 ^ 2 + x2 ^ 2) / 2 := by
  ring

/-- For positive a, u, v and λ, the Gaussian pair's Wigner intracule with exponent a, evaluated at (λu, v/λ), equals the one with exponent λ²a, evaluated at (u, v). -/
theorem wigner_intracule_rescaling_eq_exponent_change (a u v lam : ℝ) (ha : 0 < a) (hu : 0 < u) (hv : 0 < v) (hlam : 0 < lam) :
    2 / π * (lam * u) ^ 2 * (v / lam) ^ 2 * exp ((-a) * (lam * u) ^ 2 - (v / lam) ^ 2 / (4 * a)) = 2 / π * u ^ 2 * v ^ 2 * exp ((-(lam ^ 2 * a)) * u ^ 2 - v ^ 2 / (4 * (lam ^ 2 * a))) := by
  field_simp

end WignerIntraculeOfAGaussianElectron
